import Mathlib

/-!
# Residual identities for a Ritz pair at the valence-band top of silicon

A Hermitian matrix H models the zone-centre states of silicon with three levels: split-off (ya), valence top (yb) and conduction (yc). A unit Ritz vector x has weights 1 − p − q, p and q on their eigenspaces, each weight being the squared norm of a projection. The Ritz value θ = x†Hx is then the weighted mean of the levels, ths, and the squared residual norm ρ² = ‖Hx − θx‖² is their weighted variance, vars2; these expressions are taken as premises. The numbers a and b are arbitrary real energies.

In the two-level case there is no conduction admixture: x has weight 1 − p on the split-off level at −Ds and weight p on the valence top at 0, where Ds is the spin-orbit splitting. Here thtwo is θ and vartwo is ρ².
-/

open Real

namespace ResidualIdentitiesForARitzPair

/-- For positive p and q and any energies a and b, the weighted sum of (E − a)(E − b) over the three levels E equals ρ² − (θ − a)(b − θ). -/
theorem weighted_level_product_eq_residual_sq_sub_product (p q ya yb yc a b ths vars2 : ℝ) (hp : 0 < p) (hq : 0 < q)
    (eths : ths = (1 - p - q) * ya + p * yb + q * yc)
    (evars2 : vars2 = (1 - p - q) * (ya - ths) ^ 2 + p * (yb - ths) ^ 2 + q * (yc - ths) ^ 2) :
    (1 - p - q) * (ya - a) * (ya - b) + p * (yb - a) * (yb - b) + q * (yc - a) * (yc - b) = vars2 - (ths - a) * (b - ths) := by
  subst evars2 eths
  ring

/-- For a Ritz vector mixing only the split-off level and the valence top, with p > 0, Ds > 0 and θ ≠ 0, the Kato-Temple expression θ − ρ²/(0 − θ) equals the split-off energy −Ds exactly. -/
theorem temple_lower_bound_exact_for_two_levels (p Ds thtwo vartwo : ℝ) (hp : 0 < p) (hDs : 0 < Ds) (hne : 0 - thtwo ≠ 0)
    (ethtwo : thtwo = (-(1 - p)) * Ds)
    (evartwo : vartwo = (1 - p) * (Ds + thtwo) ^ 2 + p * thtwo ^ 2) :
    thtwo - vartwo / (0 - thtwo) = -Ds := by
  subst evartwo ethtwo
  grind

end ResidualIdentitiesForARitzPair
